import Mathlib

/-!
# Ballistic electron emission microscopy: tunnelling integral and interface transmission

In ballistic electron emission microscopy, electrons tunnel from a tip through a vacuum gap into a thin metal film, and a semiconductor behind the film collects some of them. The gap is modelled as a rectangular barrier. In it the electron wave decays with the decay constant k, and al is twice the gap width. In the WKB approximation the tunnelling probability is exp(−al·k). At fixed energy, summing it over the wave vectors parallel to the interfaces leads to an integral of k·exp(−al·k) over k.

The interface between film and semiconductor is modelled as an abrupt step at which the amplitude and the particle current of the waves are matched. The velocities normal to the interface are v in the film and vs in the semiconductor. For an incident wave of unit amplitude, the reflected amplitude is (v − vs)/(v + vs), and the ratio of transmitted to incident current is 4·v·vs/(v + vs)².
-/

open Real

namespace BallisticElectronEmissionMicroscopyTunnellingIntegral

/-- The derivative of −(k/al + 1/al²)·exp(−al·k) with respect to the decay constant k is the tunnelling probability multiplied by k, that is, k·exp(−al·k). -/
theorem deriv_antiderivative_of_weighted_tunnelling_probability (k al : ℝ) (hk : 0 < k) (hal : 0 < al) :
    deriv (fun k ↦ (-(k / al + 1 / al ^ 2)) * exp ((-al) * k)) k = k * exp ((-al) * k) := by
  have hder : HasDerivAt (fun k ↦ (-(k / al + 1 / al ^ 2)) * exp ((-al) * k)) _ k :=
    (((hasDerivAt_id' _).div_const al).add_const (1 / al ^ 2)).fun_neg.fun_mul ((hasDerivAt_id' _).const_mul (-al)).exp
  rw [hder.deriv]
  field_simp
  ring

/-- One minus the square of the reflected amplitude (v − vs)/(v + vs) equals the transmission probability 4·v·vs/(v + vs)² of the step. -/
theorem one_sub_reflected_amplitude_sq_eq_step_transmission (v vs : ℝ) (hv : 0 < v) (hvs : 0 < vs) :
    1 - ((v - vs) / (v + vs)) ^ 2 = 4 * v * vs / (v + vs) ^ 2 := by
  field_simp
  ring

end BallisticElectronEmissionMicroscopyTunnellingIntegral
